import Mathlib

/-!
# Critical dose for misfit dislocations in a phosphorus-diffused layer

Phosphorus in an isotropic elastic half-space (shear modulus m, Poisson ratio v) adds a stress-free linear strain β per unit number density. The substrate holds the total in-plane strain at zero, and the surface carries no normal stress. An edge dislocation parallel to the surface at depth zz, with Burgers vector length bb ≤ zz and core factor AA, is favoured when the dose above it exceeds Q_c = bb·ln(AA·zz/bb)/[8π(1+v)|β|]. If a depth-independent fraction a of the atoms is active and the clustered rest has strain coefficient rr·β (0 < rr < 1), the critical total dose is Q_c/[a + rr(1−a)]. These thresholds are taken as given. The expansion variable ee is 1 − bb/zz for a Burgers vector length near the depth, the clustered fraction 1 − a for weak clustering, and the active fraction a for strong clustering.
-/

open Real

namespace CriticalDoseForMisfitDislocationsIn

/-- With the Lamé constant λ = 2m·v/(1 − 2v), the biaxial modulus 2(λ + m) − 2λ²/(λ + 2m) equals 2m(1 + v)/(1 − v). -/
theorem biaxial_modulus_from_lame_constants (m v : ℝ) (hm : 0 < m) (hv : 0 < v) (hne : 1 - 2 * v ≠ 0)
    (hne1 : 2 * m * v / (1 - 2 * v) + 2 * m ≠ 0) (hne2 : 1 - v ≠ 0) :
    2 * (2 * m * v / (1 - 2 * v) + m) - 2 * (2 * m * v / (1 - 2 * v)) ^ 2 / (2 * m * v / (1 - 2 * v) + 2 * m) = 2 * m * (1 + v) / (1 - v) := by
  grind

/-- At fixed depth and core factor, the local exponent (logarithmic derivative) with respect to bb of bb·ln(AA·zz/bb), to which the critical dose is proportional, is 1 − 1/ln(AA·zz/bb). -/
theorem critical_dose_local_exponent_in_burgers_vector (zz AA bb : ℝ) (hzz : 0 < zz) (hAA : 0 < AA) (hbb : 0 < bb)
    (hne : bb * log (AA * zz / bb) ≠ 0) (hne1 : log (AA * zz / bb) ≠ 0) :
    bb * deriv (fun bb ↦ bb * log (AA * zz / bb)) bb / (bb * log (AA * zz / bb)) = 1 - 1 / log (AA * zz / bb) := by
  have hder : HasDerivAt (fun bb ↦ bb * log (AA * zz / bb)) _ bb :=
    (hasDerivAt_id' _).fun_mul (((hasDerivAt_const _ (AA * zz)).fun_div (hasDerivAt_id' _) (by positivity)).log (by positivity))
  rw [hder.deriv]
  field_simp
  ring

/-- For bb = zz(1 − ee), the critical dose in units of zz/[8π(1+v)|β|] is (1 − ee)·ln(AA/(1 − ee)). Its derivative with respect to ee at ee = 0 is 1 − ln AA. -/
theorem critical_dose_slope_at_burgers_vector_equal_to_depth (AA : ℝ) (hAA : 0 < AA) :
    deriv (fun ee ↦ (1 - ee) * log (AA / (1 - ee))) 0 = 1 - log AA := by
  have hder : HasDerivAt (fun ee ↦ (1 - ee) * log (AA / (1 - ee))) _ 0 :=
    ((hasDerivAt_id' _).const_sub 1).fun_mul (((hasDerivAt_const _ AA).fun_div ((hasDerivAt_id' _).const_sub 1) (by positivity)).log (by positivity))
  rw [hder.deriv]
  field_simp
  ring

/-- With ee the clustered fraction, the critical total dose in units of Q_c is 1/(1 − (1 − rr)·ee). Its derivative with respect to ee at ee = 0 is 1 − rr. -/
theorem total_dose_slope_at_weak_clustering (rr : ℝ) (hrr : 0 < rr) (hne : 1 - (1 - rr) * 0 ≠ 0) :
    deriv (fun ee ↦ 1 / (1 - (1 - rr) * ee)) 0 = 1 - rr := by
  have hder : HasDerivAt (fun ee ↦ 1 / (1 - (1 - rr) * ee)) _ 0 :=
    (hasDerivAt_const _ 1).fun_div (((hasDerivAt_id' _).const_mul (1 - rr)).const_sub 1) (by positivity)
  rw [hder.deriv]
  ring

/-- With ee the active fraction, the critical total dose in units of Q_c is 1/(rr + (1 − rr)·ee). Its derivative with respect to ee at ee = 0 is −(1 − rr)/rr². -/
theorem total_dose_slope_at_strong_clustering (rr : ℝ) (hrr : 0 < rr) (hne : rr + (1 - rr) * 0 ≠ 0) :
    deriv (fun ee ↦ 1 / (rr + (1 - rr) * ee)) 0 = (-(1 - rr)) / rr ^ 2 := by
  have hder : HasDerivAt (fun ee ↦ 1 / (rr + (1 - rr) * ee)) _ 0 :=
    (hasDerivAt_const _ 1).fun_div (((hasDerivAt_id' _).const_mul (1 - rr)).const_add rr) (by positivity)
  rw [hder.deriv]
  ring

end CriticalDoseForMisfitDislocationsIn
